import Mathlib

/-!
# Fluxes and rates in a one-cell model of vapour diffusion through an adsorbing pore

Vapour crosses a pore of length 2a by Knudsen diffusion (diffusivity dk) and by diffusion along the wall (diffusivity ds). Adsorption is linear: Ks is the equilibrium ratio of adsorbed to gas molecules, kk the desorption rate, and Ks·kk the adsorption rate. The interior is modelled as one cell of length a, centred at distance a from each end, holding cc gas molecules and ss adsorbed molecules per pore volume. These concentrations are fixed at c0 and Ks·c0 at the inlet and at zero at the outlet.

With gradients replaced by differences, the fluxes per pore area are J_in = [dk(c0 − cc) + ds(Ks·c0 − ss)]/a and J_out = (dk·cc + ds·ss)/a. The permeability is P = dk + Ks·ds. With the wavenumber q (q² = 2/a² for the cell), define the rates α = q²·dk, β = q²·ds and λ₀ = (α + Ks·β)/(1 + Ks).
-/

open Real

namespace FluxesAndRatesInAOne

/-- The entering and leaving fluxes add up to P·c0/a, whatever the gas and adsorbed concentrations in the cell. -/
theorem inflow_plus_outflow_independent_of_cell_state (Ks dk ds a c0 cc ss : ℝ) (hKs : 0 < Ks) (hdk : 0 < dk) (hds : 0 < ds) (ha : 0 < a)
    (hc0 : 0 < c0) (hcc : 0 < cc) (hss : 0 < ss) :
    (dk * (c0 - cc) + ds * (Ks * c0 - ss)) / a + (dk * cc + ds * ss) / a = (dk + Ks * ds) * c0 / a := by
  ring

/-- The net inflow J_in − J_out equals the cell length a times the sum of the model's expressions for the rates of change of cc and ss, each made up of diffusion and gas–wall exchange terms. -/
theorem net_inflow_eq_cell_length_mul_loading_rate (kk Ks dk ds a c0 cc ss : ℝ) (hkk : 0 < kk) (hKs : 0 < Ks) (hdk : 0 < dk) (hds : 0 < ds)
    (ha : 0 < a) (hc0 : 0 < c0) (hcc : 0 < cc) (hss : 0 < ss) :
    (dk * (c0 - cc) + ds * (Ks * c0 - ss)) / a - (dk * cc + ds * ss) / a = a * (dk * c0 / a ^ 2 - (2 * dk / a ^ 2 + Ks * kk) * cc + kk * ss + (ds * Ks * c0 / a ^ 2 + Ks * kk * cc - (2 * ds / a ^ 2 + kk) * ss)) := by
  field_simp
  ring

/-- At cc = c0/2 and ss = Ks·c0/2, the cell's stationary values, the leaving flux equals P·c0 divided by the pore length 2a. -/
theorem outflow_at_half_inlet_concentrations (Ks dk ds a c0 : ℝ) (hKs : 0 < Ks) (hdk : 0 < dk) (hds : 0 < ds) (ha : 0 < a)
    (hc0 : 0 < c0) :
    (dk * (c0 / 2) + ds * (Ks * c0 / 2)) / a = (dk + Ks * ds) * c0 / (2 * a) := by
  ring

/-- The rate (α − β)(λ₀ − β)/[(1 + Ks)λ₀] equals q²(dk − ds)²/[(1 + Ks)P]. -/
theorem characteristic_rate_in_terms_of_diffusivities (Ks dk ds q : ℝ) (hKs : 0 < Ks) (hdk : 0 < dk) (hds : 0 < ds) (hq : 0 < q) :
    (q ^ 2 * dk - q ^ 2 * ds) * ((q ^ 2 * dk + Ks * q ^ 2 * ds) / (1 + Ks) - q ^ 2 * ds) / ((1 + Ks) * (q ^ 2 * dk + Ks * q ^ 2 * ds) / (1 + Ks)) = q ^ 2 * (dk - ds) ^ 2 / ((1 + Ks) * (dk + Ks * ds)) := by
  field_simp
  ring

end FluxesAndRatesInAOne
